import Mathlib

/-!
# Internal-model and PI control of a lag with dead time

A plant with a first-order lag and a dead time has the transfer function P = k·exp(−th·s)/(ta·s + 1), from actuator command to measured output. Here k is the plant gain, ta the lag time constant, th the dead time and s the Laplace variable, taken as real; all are positive.

An internal-model controller runs a model equal to P in parallel with the plant. It sends the setpoint, minus the difference between measured and model output, through the block Q = (ta·s + 1)/(k·(la·s + 1)), where la > 0 is the filter time constant. The equivalent feedback controller, acting on setpoint minus output, is Q/(1 − P·Q), with nonzero denominator. The PI controller considered has proportional gain ta/(k·(la + th)) and integral time ta.
-/

open Real

namespace InternalModelAndPiControlOf

/-- The equivalent feedback controller Q/(1 − P·Q) equals (ta·s + 1)/(k·(la·s + 1 − exp(−th·s))). -/
theorem equivalent_feedback_controller_of_internal_model_control (s k ta th la : ℝ) (hs : 0 < s) (hk : 0 < k) (hta : 0 < ta) (hth : 0 < th) (hla : 0 < la)
    (hne : 1 - k * exp ((-th) * s) / (ta * s + 1) * (ta * s + 1) / (k * (la * s + 1)) ≠ 0)
    (hne1 : k * (la * s + 1 - exp ((-th) * s)) ≠ 0) :
    (ta * s + 1) / (k * (la * s + 1)) / (1 - k * exp ((-th) * s) / (ta * s + 1) * (ta * s + 1) / (k * (la * s + 1))) = (ta * s + 1) / (k * (la * s + 1 - exp ((-th) * s))) := by
  field_simp

/-- The product of the PI controller and the plant transfer function is that of an integrator with dead time, exp(−th·s)/((la + th)·s). -/
theorem pi_loop_transfer_function_eq_integrator_with_delay (s k ta th la : ℝ) (hs : 0 < s) (hk : 0 < k) (hta : 0 < ta) (hth : 0 < th) (hla : 0 < la) :
    ta / (k * (la + th)) * (1 + 1 / (ta * s)) * k * exp ((-th) * s) / (ta * s + 1) = exp ((-th) * s) / ((la + th) * s) := by
  field_simp

end InternalModelAndPiControlOf
